import Mathlib

/-!
# Mean charge of a donor that can bind an electron pair, and electron density without the pair state

Independent donors in a uniform semiconductor exchange electrons with a conduction band in thermal equilibrium at temperature T. A donor has charge +e when empty, 0 with one electron and −e with two. The energies of these states are 0, ε and 2E± = 2ε + U, and μ is the Fermi level.

In the theorems on the mean charge, x = exp((μ − E±)/k_BT) and s = exp(U/(2k_BT)). The function inside the logarithm is the grand partition function of one donor, and x times the derivative of the logarithm with respect to x is the mean number of electrons on it.

In the theorem on the electron density, the band obeys Boltzmann statistics, and there are no holes or acceptors. There d = N_D/n₁, where N_D is the donor density and n₁ is the free-electron density at μ = ε.
-/

open Real

namespace MeanChargeOfADonorThat

/-- For a donor that is either empty or holds an electron pair, with partition function 1 + x², the mean charge in units of e is (1 − x²)/(1 + x²). -/
theorem mean_charge_of_two_state_donor (x : ℝ) (hx : 0 < x) :
    1 - x * deriv (fun x ↦ log (1 + x ^ 2)) x = (1 - x ^ 2) / (1 + x ^ 2) := by
  have hder : HasDerivAt (fun x ↦ log (1 + x ^ 2)) _ x :=
    (((hasDerivAt_id' _).fun_pow 2).const_add 1).log (by positivity)
  rw [hder.deriv]
  field_simp
  ring

/-- For a donor that can also hold a single electron of either spin, with partition function 1 + 2sx + x², the mean charge in units of e is (1 − x²)/(1 + 2sx + x²). -/
theorem mean_charge_of_four_state_donor (x s : ℝ) (hx : 0 < x) (hs : 0 < s) :
    1 - x * deriv (fun x ↦ log (1 + 2 * s * x + x ^ 2)) x = (1 - x ^ 2) / (1 + 2 * s * x + x ^ 2) := by
  have hder : HasDerivAt (fun x ↦ log (1 + 2 * s * x + x ^ 2)) _ x :=
    ((((hasDerivAt_id' _).const_mul (2 * s)).const_add 1).fun_add ((hasDerivAt_id' _).fun_pow 2)).log (by positivity)
  rw [hder.deriv]
  field_simp
  ring

/-- For donors that can be empty or hold one electron of either spin, but no pair, the free-electron density n = n₁(√(1 + 8d) − 1)/4 satisfies the neutrality condition n(1 + 2n/n₁) = N_D, written here in units of n₁. -/
theorem electron_density_without_pair_state_solves_neutrality (d : ℝ) (hd : 0 < d) :
    (√(1 + 8 * d) - 1) / 4 * (1 + 2 * (√(1 + 8 * d) - 1) / 4) = d := by
  grind

end MeanChargeOfADonorThat
